import Mathlib

/-!
# Hole charge and current in a pMOS channel

In a pMOS channel, nondegenerate holes of constant mobility m form a sheet on n-type silicon, above a depletion layer. u is the band bending (minus the surface potential), Cx the oxide capacitance per area, Gs the flat-band voltage minus the gate-to-body voltage, and gm = √(2eε_s N_D)/Cx, with silicon permittivity ε_s and donor density N_D.

The current is treated for a sample hole charge per area, Qe = exp(−x)(1 + t), at distance x from the source and time t, in suitable units. The band bending is then ub + (sin t − Qe/Cx)/nn, with constant slope factor nn. Here Gs is Gz + sin t, and the charge vanishes at band bending ub when Gs = Gz. Je is the hole current per channel width towards the drain, ph = kT/e the thermal voltage. a and b are two values of the scaled charge q = Q/(2·nn·Cx·ph), where Q is the hole charge per area.
-/

open Real

namespace HoleChargeAndCurrentInA

/-- At fixed gate voltage, the derivative of the hole charge Cx·(Gs − u − gm·√u) with respect to the band bending u is −Cx·(1 + gm/(2√u)). -/
theorem deriv_hole_charge_wrt_band_bending (Cx gm u Gs : ℝ) (hCx : 0 < Cx) (hgm : 0 < gm) (hu : 0 < u) (hGs : 0 < Gs) :
    deriv (fun u ↦ Cx * (Gs - u - gm * √u)) u = (-Cx) * (1 + gm / (2 * √u)) := by
  have hder : HasDerivAt (fun u ↦ Cx * (Gs - u - gm * √u)) _ u :=
    (((hasDerivAt_id' _).const_sub Gs).fun_sub (((hasDerivAt_id' _).sqrt (by positivity)).const_mul gm)).const_mul Cx
  rw [hder.deriv]
  ring

/-- For the sample charge profile, the sum of drift and diffusion currents equals −m·(Qe/(nn·Cx) + ph) times the x-derivative of the charge. -/
theorem sample_current_eq_charge_gradient_form (x t m ph nn Cx ub Gz Qe Je : ℝ) (hx : 0 < x) (ht : 0 < t) (hm : 0 < m) (hph : 0 < ph)
    (hnn : 0 < nn) (hCx : 0 < Cx) (hub : 0 < ub) (hGz : 0 < Gz)
    (eQe : Qe = exp (-x) * (1 + t))
    (eJe : Je = m * Qe * deriv (fun x ↦ ub + (Gz + sin t - Gz - exp (-x) * (1 + t) / Cx) / nn) x - m * ph * deriv (fun x ↦ exp (-x) * (1 + t)) x) :
    Je = (-m) * (Qe / (nn * Cx) + ph) * deriv (fun x ↦ exp (-x) * (1 + t)) x := by
  subst eJe eQe
  have hder1 : HasDerivAt (fun x ↦ ub + (Gz + sin t - Gz - exp (-x) * (1 + t) / Cx) / nn) _ x :=
    (((((hasDerivAt_id' _).fun_neg.exp.mul_const (1 + t)).div_const Cx).const_sub (Gz + sin t - Gz)).div_const nn).const_add ub
  have hder2 : HasDerivAt (fun x ↦ exp (-x) * (1 + t)) _ x :=
    (hasDerivAt_id' _).fun_neg.exp.mul_const (1 + t)
  rw [hder1.deriv, hder2.deriv]
  ring

/-- For the sample charge profile, the drift-diffusion current equals m·Qe times the x-derivative of −ph·(2q + ln q), the position-dependent part of the hole quasi-Fermi potential counted downwards from the body. -/
theorem sample_current_eq_quasi_fermi_gradient_form (x t m ph nn Cx ub Gz Qe Je : ℝ) (hx : 0 < x) (ht : 0 < t) (hm : 0 < m) (hph : 0 < ph)
    (hnn : 0 < nn) (hCx : 0 < Cx) (hub : 0 < ub) (hGz : 0 < Gz)
    (eQe : Qe = exp (-x) * (1 + t))
    (eJe : Je = m * Qe * deriv (fun x ↦ ub + (Gz + sin t - Gz - exp (-x) * (1 + t) / Cx) / nn) x - m * ph * deriv (fun x ↦ exp (-x) * (1 + t)) x) :
    m * Qe * deriv (fun x ↦ (-ph) * (2 * (exp (-x) * (1 + t) / (2 * nn * Cx * ph)) + log (exp (-x) * (1 + t) / (2 * nn * Cx * ph)))) x = Je := by
  subst eJe eQe
  have hder1 : HasDerivAt (fun x ↦ (-ph) * (2 * (exp (-x) * (1 + t) / (2 * nn * Cx * ph)) + log (exp (-x) * (1 + t) / (2 * nn * Cx * ph)))) _ x :=
    (((((hasDerivAt_id' _).fun_neg.exp.mul_const (1 + t)).div_const (2 * nn * Cx * ph)).const_mul 2).fun_add ((((hasDerivAt_id' _).fun_neg.exp.mul_const (1 + t)).div_const (2 * nn * Cx * ph)).log (by positivity))).const_mul (-ph)
  have hder2 : HasDerivAt (fun x ↦ ub + (Gz + sin t - Gz - exp (-x) * (1 + t) / Cx) / nn) _ x :=
    (((((hasDerivAt_id' _).fun_neg.exp.mul_const (1 + t)).div_const Cx).const_sub (Gz + sin t - Gz)).div_const nn).const_add ub
  have hder3 : HasDerivAt (fun x ↦ exp (-x) * (1 + t)) _ x :=
    (hasDerivAt_id' _).fun_neg.exp.mul_const (1 + t)
  rw [hder1.deriv, hder2.deriv, hder3.deriv]
  field_simp
  ring

/-- For two positive scaled charges a and b, the difference between the values of q + q² is (1 + a + b) times the difference a − b. -/
theorem sub_of_charge_add_sq_factorization (a b : ℝ) (ha : 0 < a) (hb : 0 < b) :
    a + a ^ 2 - (b + b ^ 2) = (1 + a + b) * (a - b) := by
  ring

end HoleChargeAndCurrentInA
